import Mathlib

/-!
# Radial motion of an electron in a Coulomb field and a uniform magnetic field

An electron moves around a fixed, singly charged core, in the plane through the core perpendicular to a uniform magnetic field along z. Atomic units are used and spin is dropped. G is the field strength, equal to the cyclotron frequency; xc, yc are Cartesian coordinates and px, py the canonical momenta, treated as real numbers. The vector potential is (−G·yc/2, G·xc/2).

The variable x is the scaled radius ρ/ρ₀, where ρ is the distance from the core and ρ₀ = 2G^(−2/3). With magnetic quantum number m and E the energy minus G·m/2, put η = ρ₀E and μ² = m²/(2ρ₀). The squared radial momentum is then (2/ρ₀)(−x⁴ + ηx² + x − μ²)/x². For m = 0 it is (2/ρ₀)(1 + ηx − x³)/x, and xi is the scaled outer turning point. For m ≠ 0, v1 and v2 are the scaled inner and outer turning points.
-/

open Real

namespace RadialMotionOfAnElectronIn

/-- In the symmetric gauge with G > 0, the planar kinetic energy (p + A)²/2 is the sum of (px² + py²)/2, the orbital Zeeman term G·(xc·py − yc·px)/2 and the diamagnetic term G²(xc² + yc²)/8. -/
theorem kinetic_energy_splits_into_field_free_zeeman_and_diamagnetic_terms (px py xc yc G : ℝ) (hG : 0 < G) :
    ((px - G * yc / 2) ^ 2 + (py + G * xc / 2) ^ 2) / 2 = (px ^ 2 + py ^ 2) / 2 + G * (xc * py - yc * px) / 2 + G ^ 2 * (xc ^ 2 + yc ^ 2) / 8 := by
  ring

/-- For positive x and xi and scaled energy η = xi² − 1/xi, the cubic 1 + ηx − x³ in the squared radial momentum for m = 0 equals (xi − x)(x² + xi·x + 1/xi). -/
theorem radial_cubic_factors_at_turning_point (x xi : ℝ) (hx : 0 < x) (hxi : 0 < xi) :
    1 + (xi ^ 2 - 1 / xi) * x - x ^ 3 = (xi - x) * (x ^ 2 + xi * x + 1 / xi) := by
  field_simp
  ring

/-- For positive x, v1 and v2, with s = v1 + v2, the product (v2 − x)(x − v1)(x² + s·x + v1·v2 + 1/s) equals the quartic −x⁴ + ηx² + x − μ² in the squared radial momentum, with η = s² − 2·v1·v2 − 1/s and μ² = v1·v2·(v1·v2 + 1/s). -/
theorem radial_quartic_factors_at_two_turning_points (x v1 v2 : ℝ) (hx : 0 < x) (hv1 : 0 < v1) (hv2 : 0 < v2) :
    (v2 - x) * (x - v1) * (x ^ 2 + (v1 + v2) * x + v1 * v2 + 1 / (v1 + v2)) = (-x ^ 4) + ((v1 + v2) ^ 2 - 2 * v1 * v2 - 1 / (v1 + v2)) * x ^ 2 + x - v1 * v2 * (v1 * v2 + 1 / (v1 + v2)) := by
  field_simp
  ring

end RadialMotionOfAnElectronIn
